import Mathlib

/-!
# Interface and bulk insulator charge from gate voltage versus film thickness

An insulator of absolute permittivity ep extends from the gate (x = 0) to a semiconductor (x = t). It holds uniform charge density r, with sheet charge s at the interface. At flat band the semiconductor is field-free, so Gauss's law gives the insulator field −(s + r(t − x))/ep, positive towards the semiconductor. The flat-band voltage is Vf = vz − s·t/ep − r·t²/(2ep), where vz is its value without charges. These expressions are premises. Va and Vb are the flat-band voltages at thicknesses a and b, with the same ep, r, s and vz. The faulty estimate rwf = −2ep(Vb − Va)/(b² − a²) of r omits the sheet-charge term. At fixed depletion, qq is the semiconductor's depletion charge per area, and vz also includes the fixed surface potential. The theorems take r, s, qq and vz positive.
-/

open Real

namespace InterfaceAndBulkInsulatorChargeFrom

/-- The derivative of the flat-band insulator field with respect to position x is r/ep, as Gauss's law requires for the uniform charge density r. -/
theorem flat_band_field_gradient_eq_bulk_density_over_permittivity (x t s r ep : ℝ) (hx : 0 < x) (ht : 0 < t) (hs : 0 < s) (hr : 0 < r) (hep : 0 < ep) :
    deriv (fun x ↦ (-(s + r * (t - x))) / ep) x = r / ep := by
  have hder : HasDerivAt (fun x ↦ (-(s + r * (t - x))) / ep) _ x :=
    ((((hasDerivAt_id' _).const_sub t).const_mul r).const_add s).fun_neg.div_const ep
  rw [hder.deriv]
  ring

/-- The derivative of the flat-band voltage with respect to thickness, taken at zero thickness, is −s/ep. -/
theorem flat_band_voltage_slope_at_zero_thickness (s r ep vz : ℝ) (hs : 0 < s) (hr : 0 < r) (hep : 0 < ep) (hvz : 0 < vz) :
    deriv (fun t ↦ vz - s * t / ep - r * t ^ 2 / (2 * ep)) 0 = (-s) / ep := by
  have hder : HasDerivAt (fun t ↦ vz - s * t / ep - r * t ^ 2 / (2 * ep)) _ 0 :=
    ((((hasDerivAt_id' _).const_mul s).div_const ep).const_sub vz).fun_sub ((((hasDerivAt_id' _).fun_pow 2).const_mul r).div_const (2 * ep))
  rw [hder.deriv]
  ring

/-- For two films of different thicknesses a and b, the chord slope of the flat-band voltage against thickness is −(s + r(a + b)/2)/ep. -/
theorem flat_band_voltage_chord_slope (a b s r ep vz Va Vb : ℝ) (ha : 0 < a) (hb : 0 < b) (hs : 0 < s) (hr : 0 < r)
    (hep : 0 < ep) (hvz : 0 < vz) (hne : b - a ≠ 0)
    (eVa : Va = vz - s * a / ep - r * a ^ 2 / (2 * ep))
    (eVb : Vb = vz - s * b / ep - r * b ^ 2 / (2 * ep)) :
    (Vb - Va) / (b - a) = (-(s + r * (a + b) / 2)) / ep := by
  subst eVb eVa
  field_simp
  ring

/-- The faulty estimate rwf from two films of different thicknesses exceeds the true bulk density r by 2s/(a + b), the sheet charge divided by the mean thickness. -/
theorem faulty_density_excess_eq_sheet_charge_over_mean_thickness (a b s r ep vz Va Vb rwf : ℝ) (ha : 0 < a) (hb : 0 < b) (hs : 0 < s) (hr : 0 < r)
    (hep : 0 < ep) (hvz : 0 < vz) (hne : b ^ 2 - a ^ 2 ≠ 0)
    (eVa : Va = vz - s * a / ep - r * a ^ 2 / (2 * ep))
    (eVb : Vb = vz - s * b / ep - r * b ^ 2 / (2 * ep))
    (erwf : rwf = (-2) * ep * (Vb - Va) / (b ^ 2 - a ^ 2)) :
    rwf - r = 2 * s / (a + b) := by
  subst erwf eVb eVa
  field_simp
  ring

/-- At thickness t, the straight line in t² through the flat-band voltages of two films of different thicknesses a and b, minus the true flat-band voltage Vf, equals s(t − a)(b − t)/(ep(a + b)). -/
theorem deviation_of_line_in_thickness_squared_from_flat_band_voltage (t a b s r ep vz Va Vf Vb rwf : ℝ) (ht : 0 < t) (ha : 0 < a) (hb : 0 < b) (hs : 0 < s)
    (hr : 0 < r) (hep : 0 < ep) (hvz : 0 < vz) (hne : b ^ 2 - a ^ 2 ≠ 0)
    (eVa : Va = vz - s * a / ep - r * a ^ 2 / (2 * ep))
    (eVf : Vf = vz - s * t / ep - r * t ^ 2 / (2 * ep))
    (eVb : Vb = vz - s * b / ep - r * b ^ 2 / (2 * ep))
    (erwf : rwf = (-2) * ep * (Vb - Va) / (b ^ 2 - a ^ 2)) :
    Va - rwf * (t ^ 2 - a ^ 2) / (2 * ep) - Vf = s * (t - a) * (b - t) / (ep * (a + b)) := by
  subst erwf eVb eVf eVa
  field_simp
  ring

/-- At fixed depletion, the derivative of the gate voltage vz − (s + qq)t/ep − r·t²/(2ep) with respect to thickness, taken at zero thickness, is −(s + qq)/ep. -/
theorem gate_voltage_slope_at_zero_thickness_at_fixed_depletion (s r ep vz qq : ℝ) (hs : 0 < s) (hr : 0 < r) (hep : 0 < ep) (hvz : 0 < vz) (hqq : 0 < qq) :
    deriv (fun t ↦ vz - (s + qq) * t / ep - r * t ^ 2 / (2 * ep)) 0 = (-(s + qq)) / ep := by
  have hder : HasDerivAt (fun t ↦ vz - (s + qq) * t / ep - r * t ^ 2 / (2 * ep)) _ 0 :=
    ((((hasDerivAt_id' _).const_mul (s + qq)).div_const ep).const_sub vz).fun_sub ((((hasDerivAt_id' _).fun_pow 2).const_mul r).div_const (2 * ep))
  rw [hder.deriv]
  ring

end InterfaceAndBulkInsulatorChargeFrom
